import Mathlib

/-!
# Thermal emission and the P1 wall condition in a zirconia coating

A gray, scattering zirconia coating carries heat by conduction and radiation between two opaque layers. Radiation is treated in the P1 approximation, in which the one-way fluxes at the hot face are Gw/4 + qwall/2 into the coating and Gw/4 − qwall/2 towards the wall. Here Gw is the incident radiation at that face (the intensity integrated over all directions), and qwall is the net radiative flux there, positive into the coating. The wall has emissivity ew, as seen from inside the coating, and Ew is the emission term 4n²σT⁴ at the wall temperature. In the theorem on the temperature derivative, tsym is the absolute temperature T, nsym the refractive index n and sgsym the Stefan–Boltzmann constant σ.
-/

open Real

namespace ThermalEmissionAndThePWall

/-- The derivative of the emission term 4n²σT⁴ with respect to the temperature T is 16n²σT³. -/
theorem deriv_emission_term_wrt_temperature (tsym nsym sgsym : ℝ) (htsym : 0 < tsym) (hnsym : 0 < nsym) (hsgsym : 0 < sgsym) :
    deriv (fun tsym ↦ 4 * nsym ^ 2 * sgsym * tsym ^ 4) tsym = 16 * nsym ^ 2 * sgsym * tsym ^ 3 := by
  have hder : HasDerivAt (fun tsym ↦ 4 * nsym ^ 2 * sgsym * tsym ^ 4) _ tsym :=
    ((hasDerivAt_id' _).fun_pow 4).const_mul (4 * nsym ^ 2 * sgsym)
  rw [hder.deriv]
  ring

/-- If the net radiative flux at the hot face is ew/[2(2 − ew)] times the difference Ew − Gw, then the flux entering the coating equals the wall's emission plus the reflected part of the flux arriving at the wall. -/
theorem wall_flux_balance_of_net_radiative_flux (Gw Ew ew qwall : ℝ) (hGw : 0 < Gw) (hEw : 0 < Ew) (hew : 0 < ew)
    (hne : 2 * (2 - ew) ≠ 0) (eqwall : qwall = ew / (2 * (2 - ew)) * (Ew - Gw)) :
    Gw / 4 + qwall / 2 = ew * Ew / 4 + (1 - ew) * (Gw / 4 - qwall / 2) := by
  subst eqwall
  grind

end ThermalEmissionAndThePWall
